import Mathlib

/-!
# The one-body density matrix of a three-dimensional Fermi sea

Non-interacting spin-½ fermions at zero temperature fill all plane waves up to the Fermi wave number, here called q. In three dimensions and the thermodynamic limit, the one-body density matrix ρ at separation r, divided by the density per spin, is f₃(x) = 3(sin x − x cos x)/x³, where x = qr is the dimensionless separation. In d dimensions, the leading term of ρ at large distance is (q/(2πr))^((d−1)/2) · cos(qr − (d+1)π/4)/(πr). In three dimensions, the fraction of the exchange hole within a given distance is 6/π times the integral of j₁² from 0 to the corresponding x. These formulas are taken as given; the theorems are calculus and algebra steps in analysing them. The symbols sj0, sj1 and sj2 denote the spherical Bessel functions j₀(x), j₁(x) and j₂(x), specified by their explicit expressions in sine and cosine.
-/

open Real

namespace TheOneBodyDensityMatrixOf

/-- For x > 0, the function sin x − x cos x, whose positive roots are the zeros of the three-dimensional density matrix, has derivative x sin x. -/
theorem deriv_density_matrix_numerator (x : ℝ) (hx : 0 < x) :
    deriv (fun x ↦ sin x - x * cos x) x = x * sin x := by
  have hder : HasDerivAt (fun x ↦ sin x - x * cos x) _ x :=
    (hasDerivAt_id' _).sin.fun_sub ((hasDerivAt_id' _).fun_mul (hasDerivAt_id' _).cos)
  rw [hder.deriv]
  ring

/-- For x > 0, the normalized density matrix f₃(x) = 3(sin x − x cos x)/x³ has derivative −3j₂(x)/x with respect to x. -/
theorem deriv_normalized_density_matrix (x sj2 : ℝ) (hx : 0 < x) (esj2 : sj2 = (3 / x ^ 3 - 1 / x) * sin x - 3 * cos x / x ^ 2) :
    deriv (fun x ↦ 3 * (sin x - x * cos x) / x ^ 3) x = (-3) * sj2 / x := by
  subst esj2
  have hder : HasDerivAt (fun x ↦ 3 * (sin x - x * cos x) / x ^ 3) _ x :=
    (((hasDerivAt_id' _).sin.fun_sub ((hasDerivAt_id' _).fun_mul (hasDerivAt_id' _).cos)).const_mul 3).fun_div ((hasDerivAt_id' _).fun_pow 3) (by positivity)
  rw [hder.deriv]
  field_simp
  ring

/-- For positive q and r, the expression for the leading long-distance term at d = 3, q/(2πr) · cos(qr − π)/(πr), equals −q cos(qr)/(2π²r²). -/
theorem long_distance_term_in_three_dimensions (r q : ℝ) (hr : 0 < r) (hq : 0 < q) :
    q / (2 * π * r) * cos (q * r - π) / (π * r) = (-q) * cos (q * r) / (2 * π ^ 2 * r ^ 2) := by
  simp
  ring

/-- For x > 0, the derivative of x(j₀(x)² + j₁(x)²) with respect to x is j₀(x)² − 3j₁(x)². -/
theorem deriv_x_mul_spherical_bessel_sum_sq (x sj0 sj1 : ℝ) (hx : 0 < x) (esj0 : sj0 = sin x / x)
    (esj1 : sj1 = (sin x - x * cos x) / x ^ 2) :
    deriv (fun x ↦ x * ((sin x / x) ^ 2 + ((sin x - x * cos x) / x ^ 2) ^ 2)) x = sj0 ^ 2 - 3 * sj1 ^ 2 := by
  subst esj1 esj0
  have hder : HasDerivAt (fun x ↦ x * ((sin x / x) ^ 2 + ((sin x - x * cos x) / x ^ 2) ^ 2)) _ x :=
    (hasDerivAt_id' _).fun_mul ((((hasDerivAt_id' _).sin.fun_div (hasDerivAt_id' _) (by positivity)).fun_pow 2).fun_add ((((hasDerivAt_id' _).sin.fun_sub ((hasDerivAt_id' _).fun_mul (hasDerivAt_id' _).cos)).fun_div ((hasDerivAt_id' _).fun_pow 2) (by positivity)).fun_pow 2))
  rw [hder.deriv]
  grind

end TheOneBodyDensityMatrixOf
